import Mathlib

/-!
# Yield of fast H atoms from H⁺ ions crossing a gas cell

H⁺ ions of one speed cross a gas cell, where electron capture turns them into fast H atoms. The cross sections are constant: q for converting an ion into an atom that stays in the beam, a for total ion loss (conversion included), and b for atom loss. No atoms enter, and removed particles never return. The variable y is the gas column, the number density integrated along the path. Per incident ion, the surviving ion fraction is f = exp(−a·y), and the atom yield Y obeys dY/dy = q·f − b·Y with Y(0) = 0.

If the column varies between projectiles with an exponential distribution of mean sm, then exp(−a·y) and exp(−b·y) average to 1/(1 + a·sm) and 1/(1 + b·sm); these averages are taken as given. The quantities a, b, q, y and sm are positive.
-/

open Real

namespace YieldOfFastHAtomsFrom

/-- For a ≠ b, the yield Y = q·(exp(−b·y) − exp(−a·y))/(a − b) satisfies dY/dy = q·exp(−a·y) − b·Y: its slope with respect to the column is the creation of atoms from surviving ions minus the loss of atoms. -/
theorem atom_yield_satisfies_rate_equation (a b q y : ℝ) (ha : 0 < a) (hb : 0 < b) (hq : 0 < q) (hy : 0 < y) (hne : a - b ≠ 0) :
    deriv (fun y ↦ q * (exp ((-b) * y) - exp ((-a) * y)) / (a - b)) y = q * exp ((-a) * y) - b * q * (exp ((-b) * y) - exp ((-a) * y)) / (a - b) := by
  have hder : HasDerivAt (fun y ↦ q * (exp ((-b) * y) - exp ((-a) * y)) / (a - b)) _ y :=
    ((((hasDerivAt_id' _).const_mul (-b)).exp.fun_sub ((hasDerivAt_id' _).const_mul (-a)).exp).const_mul q).div_const (a - b)
  rw [hder.deriv]
  field_simp
  ring

/-- The yield q·y·exp(−a·y), which belongs to the case a = b, has the derivative q·(1 − a·y)·exp(−a·y) with respect to the column y. -/
theorem atom_yield_slope_for_equal_loss_cross_sections (a q y : ℝ) (ha : 0 < a) (hq : 0 < q) (hy : 0 < y) :
    deriv (fun y ↦ q * y * exp ((-a) * y)) y = q * (1 - a * y) * exp ((-a) * y) := by
  have hder : HasDerivAt (fun y ↦ q * y * exp ((-a) * y)) _ y :=
    ((hasDerivAt_id' _).const_mul q).fun_mul ((hasDerivAt_id' _).const_mul (-a)).exp
  rw [hder.deriv]
  ring

/-- For a ≠ b, the mean yield for exponentially distributed columns, q·(1/(1 + b·sm) − 1/(1 + a·sm))/(a − b), equals q/(a + b + a·b·sm + 1/sm). -/
theorem mean_yield_for_exponential_columns_simplified (a b q sm : ℝ) (ha : 0 < a) (hb : 0 < b) (hq : 0 < q) (hsm : 0 < sm) (hne : a - b ≠ 0) :
    q * (1 / (1 + b * sm) - 1 / (1 + a * sm)) / (a - b) = q / (a + b + a * b * sm + 1 / sm) := by
  field_simp
  ring

end YieldOfFastHAtomsFrom
